import Mathlib

/-!
# Composition of the surface layer on an etched binary compound

A compound of A and B, with bulk fraction x of A, is etched through a well-mixed surface layer. The layer holds a constant number nn of A and B atoms together per unit area. Each atom lost is replaced from the bulk with composition x, and nothing returns from the gas.

At time t after the start of etching, th is the fraction of A in the layer. A is lost at the flux kA·th and B at the flux kB·(1 − th), with constant positive coefficients kA and kB; J is the sum of both fluxes. The relaxation coefficient is K = x·kB + (1 − x)·kA, the steady fraction of A is ts = x·kB/K, and the steady total removal flux is Js = kA·kB/K. The composition follows th = ts + (x − ts)·exp(−K·t/nn).
-/

open Real

namespace CompositionOfTheSurfaceLayerOn

/-- At t = 0 the exponential composition gives the bulk fraction x of A. -/
theorem initial_layer_composition_eq_bulk (x kA kB nn : ℝ) (hx : 0 < x) (hkA : 0 < kA) (hkB : 0 < kB) (hnn : 0 < nn)
    (hne : x * kB + (1 - x) * kA ≠ 0) :
    x * kB / (x * kB + (1 - x) * kA) + (x - x * kB / (x * kB + (1 - x) * kA)) * exp ((-(x * kB + (1 - x) * kA)) * 0 / nn) = x := by
  norm_num

/-- The relaxation coefficient K minus the total removal flux at t = 0 equals (1 − 2x)·(kA − kB). -/
theorem relaxation_coefficient_sub_initial_removal_flux (x kA kB nn K : ℝ) (hx : 0 < x) (hkA : 0 < kA) (hkB : 0 < kB) (hnn : 0 < nn)
    (hne : x * kB + (1 - x) * kA ≠ 0) (eK : K = x * kB + (1 - x) * kA) :
    K - (kA * (x * kB / (x * kB + (1 - x) * kA) + (x - x * kB / (x * kB + (1 - x) * kA)) * exp ((-(x * kB + (1 - x) * kA)) * 0 / nn)) + kB * (1 - (x * kB / (x * kB + (1 - x) * kA) + (x - x * kB / (x * kB + (1 - x) * kA)) * exp ((-(x * kB + (1 - x) * kA)) * 0 / nn)))) = (1 - 2 * x) * (kA - kB) := by
  subst eK
  simp
  ring

/-- The bulk fraction of A minus its steady fraction in the layer equals x·(1 − x)·(kA − kB)/K. -/
theorem bulk_fraction_sub_steady_fraction (x kA kB K ts : ℝ) (hx : 0 < x) (hkA : 0 < kA) (hkB : 0 < kB) (hne : K ≠ 0)
    (eK : K = x * kB + (1 - x) * kA) (ets : ts = x * kB / K) :
    x - ts = x * (1 - x) * (kA - kB) / K := by
  subst ets eK
  field_simp
  ring

/-- At the steady composition, the loss fluxes of A and B add up to kA·kB/K. -/
theorem total_removal_flux_at_steady_composition (x kA kB K Js ts : ℝ) (hx : 0 < x) (hkA : 0 < kA) (hkB : 0 < kB) (hne : K ≠ 0)
    (eK : K = x * kB + (1 - x) * kA) (eJs : Js = kA * kB / K) (ets : ts = x * kB / K) :
    kA * ts + kB * (1 - ts) = Js := by
  subst ets eJs eK
  grind

/-- The reciprocal of the steady removal flux is the mean of 1/kA and 1/kB, weighted with the bulk fractions of A and B. -/
theorem inverse_steady_removal_flux (x kA kB K Js : ℝ) (hx : 0 < x) (hkA : 0 < kA) (hkB : 0 < kB) (hne : K ≠ 0)
    (hne1 : Js ≠ 0) (eK : K = x * kB + (1 - x) * kA) (eJs : Js = kA * kB / K) :
    1 / Js = x / kA + (1 - x) / kB := by
  subst eJs eK
  field_simp

/-- The square of the mean of kA and kB minus their product equals a quarter of their squared difference. -/
theorem sq_mean_coefficient_sub_product (kA kB : ℝ) (hkA : 0 < kA) (hkB : 0 < kB) :
    ((kA + kB) / 2) ^ 2 - kA * kB = (kA - kB) ^ 2 / 4 := by
  ring

end CompositionOfTheSurfaceLayerOn
